import Mathlib

/-!
# Relaxation and effective electron repulsion for hydrogen in SiO₂

Interstitial hydrogen in SiO₂ holds n = 0, 1 or 2 electrons (H⁺, H⁰, H⁻). At displacement x from the H⁺ equilibrium its model energy is n·ep + cs·x²/2 − lam·n·x, plus U for n = 2. Here ep is the energy of the first electron at x = 0, cs the stiffness, lam the coupling of one electron to x, and U the repulsion of the two electrons. En0x, En1x and En2x are the energies of H⁺, H⁰ and H⁻ at the same x; En1 and En2 are the relaxed energies of H⁰ and H⁻, that of H⁺ being zero. The electron reservoir has Fermi level mu, and Mm = En2/2 is the mean of the one-electron levels En1 and En2 − En1. At temperature T, y = (mu − Mm)/(kT) and s = exp((U − lam²/cs)/(2kT)), with k Boltzmann's constant.
-/

open Real

namespace RelaxationAndEffectiveElectronRepulsionFor

/-- The derivative of the H⁻ energy with respect to x is zero at the displacement x = 2·lam/cs. -/
theorem h_minus_energy_stationary_at_twice_lam_over_cs (cs lam U ep : ℝ) (hcs : 0 < cs) (hlam : 0 < lam) (hU : 0 < U) (hep : 0 < ep) :
    deriv (fun x ↦ 2 * ep + cs * x ^ 2 / 2 - 2 * lam * x + U) (2 * lam / cs) = 0 := by
  have hder : HasDerivAt (fun x ↦ 2 * ep + cs * x ^ 2 / 2 - 2 * lam * x + U) _ (2 * lam / cs) :=
    ((((((hasDerivAt_id' _).fun_pow 2).const_mul cs).div_const 2).const_add (2 * ep)).fun_sub ((hasDerivAt_id' _).const_mul (2 * lam))).add_const U
  rw [hder.deriv]
  grind

/-- At the displacement lam/cs, the model energy of H⁰ equals ep − lam²/(2·cs). -/
theorem h_zero_energy_at_relaxed_displacement (cs lam ep En1 : ℝ) (hcs : 0 < cs) (hlam : 0 < lam) (hep : 0 < ep)
    (eEn1 : En1 = ep - lam ^ 2 / (2 * cs)) :
    ep + cs * (lam / cs) ^ 2 / 2 - lam * (lam / cs) = En1 := by
  subst eEn1
  field_simp
  ring

/-- At the displacement 2·lam/cs, the model energy of H⁻ equals 2·ep − 2·lam²/cs + U. -/
theorem h_minus_energy_at_relaxed_displacement (cs lam U ep En2 : ℝ) (hcs : 0 < cs) (hlam : 0 < lam) (hU : 0 < U) (hep : 0 < ep)
    (eEn2 : En2 = 2 * ep - 2 * lam ^ 2 / cs + U) :
    2 * ep + cs * (2 * lam / cs) ^ 2 / 2 - 2 * lam * (2 * lam / cs) + U = En2 := by
  subst eEn2
  field_simp
  ring

/-- With each charge state at its relaxed energy, the reaction 2H⁰ → H⁺ + H⁻ has the energy U − lam²/cs. -/
theorem relaxed_reaction_energy_eq_effective_repulsion (cs lam U ep En1 En2 : ℝ) (hcs : 0 < cs) (hlam : 0 < lam) (hU : 0 < U) (hep : 0 < ep)
    (eEn1 : En1 = ep - lam ^ 2 / (2 * cs)) (eEn2 : En2 = 2 * ep - 2 * lam ^ 2 / cs + U) :
    En2 - 2 * En1 = U - lam ^ 2 / cs := by
  subst eEn2 eEn1
  ring

/-- With all charge states held at the same displacement x, the reaction 2H⁰ → H⁺ + H⁻ has the energy U. -/
theorem frozen_reaction_energy_eq_bare_repulsion (cs lam U ep x En0x En1x En2x : ℝ) (hcs : 0 < cs) (hlam : 0 < lam) (hU : 0 < U)
    (hep : 0 < ep) (eEn0x : En0x = cs * x ^ 2 / 2)
    (eEn1x : En1x = ep + cs * x ^ 2 / 2 - lam * x)
    (eEn2x : En2x = 2 * ep + cs * x ^ 2 / 2 - 2 * lam * x + U) :
    En0x + En2x - 2 * En1x = U := by
  subst eEn2x eEn1x eEn0x
  ring

/-- The relaxed energy of H⁰ minus mu equals the difference Mm − mu less half of the effective repulsion U − lam²/cs. -/
theorem h_zero_reservoir_energy_from_mean_level (cs lam U ep mu En1 Mm : ℝ) (hcs : 0 < cs) (hlam : 0 < lam) (hU : 0 < U) (hep : 0 < ep)
    (eEn1 : En1 = ep - lam ^ 2 / (2 * cs)) (eMm : Mm = ep - lam ^ 2 / cs + U / 2) :
    En1 - mu = Mm - mu - (U - lam ^ 2 / cs) / 2 := by
  subst eMm eEn1
  ring

/-- The relaxed energy of H⁻ minus 2·mu equals twice the difference Mm − mu. -/
theorem h_minus_reservoir_energy_from_mean_level (cs lam U ep mu En2 Mm : ℝ) (hcs : 0 < cs) (hlam : 0 < lam) (hU : 0 < U) (hep : 0 < ep)
    (eEn2 : En2 = 2 * ep - 2 * lam ^ 2 / cs + U) (eMm : Mm = ep - lam ^ 2 / cs + U / 2) :
    En2 - 2 * mu = 2 * (Mm - mu) := by
  subst eMm eEn2
  ring

/-- The limiting form 1 + tanh y of the mean electron number, minus the full form 1 + sinh y/(cosh y + s), equals s·tanh y/(cosh y + s). -/
theorem mean_occupation_limiting_form_error (s y : ℝ) (hs : 0 < s) :
    tanh y - sinh y / (cosh y + s) = s * tanh y / (cosh y + s) := by
  simp only [Real.sinh_eq, Real.cosh_eq, Real.tanh_eq_sinh_div_cosh]
  field_simp
  ring

end RelaxationAndEffectiveElectronRepulsionFor
